import Mathlib

/-!
# Length of a Freezing Front Bulging into a Slot

A slot between two rigid, parallel walls holds liquid, and solid covers its mouth. The solid–liquid front bulges into the slot while its edges stay at the two corners of the mouth. In cross-section the front is taken to be a circular arc.

The distance between the walls is w. The angle at which the arc meets the plane of the mouth is th, in radians: it tends to 0 for a flat front and is π/2 for a half circle. The arc has the radius w/(2 sin th) and therefore the length w · th / sin th. The theorems concern the derivative of this length with respect to th, and the factor sin th − th · cos th that appears in it.
-/

open Real

namespace LengthOfAFreezingFrontBulging

/-- The derivative of the front's arc length w · th / sin th with respect to the angle th is w · (sin th − th · cos th) / sin² th. -/
theorem deriv_front_length_wrt_angle (w th : ℝ) (hw : 0 < w) (hth : 0 < th) (hne : sin th ≠ 0) (hne1 : (sin th) ^ 2 ≠ 0) :
    deriv (fun th ↦ w * th / sin th) th = w * (sin th - th * cos th) / (sin th) ^ 2 := by
  have hder : HasDerivAt (fun th ↦ w * th / sin th) _ th :=
    ((hasDerivAt_id' _).const_mul w).fun_div (hasDerivAt_id' _).sin hne
  rw [hder.deriv]
  ring

/-- The factor sin th − th · cos th from the derivative of the arc length has itself the derivative th · sin th with respect to the angle th. -/
theorem deriv_front_length_factor_wrt_angle (th : ℝ) (hth : 0 < th) :
    deriv (fun th ↦ sin th - th * cos th) th = th * sin th := by
  have hder : HasDerivAt (fun th ↦ sin th - th * cos th) _ th :=
    (hasDerivAt_id' _).sin.fun_sub ((hasDerivAt_id' _).fun_mul (hasDerivAt_id' _).cos)
  rw [hder.deriv]
  ring

end LengthOfAFreezingFrontBulging
